import Mathlib

/-!
# Surface desorption under a modulated particle beam

A beam with flux modulated at angular frequency w feeds a surface pool, which particles enter with constant probability Sp. Rate constants do not depend on coverage.

For first-order desorption, tau is the inverse rate constant, t the time, and resp the oscillating part of the desorbing flux divided by the beam's modulation amplitude, the beam varying as cos(w·t).

For second-order desorption, the coverage n obeys dn/dt = G − kn², where G has mean Gs and relative modulation ε cos(th), th being w times time. The relaxation time is 1/(2√(k·Gs)), and u is w times this time. y1 is the coefficient of ε in n divided by its unmodulated value. The desorbing flux has an amplitude ratio of second harmonic to fundamental of εu/(4√((1 + u²)(1 + 4u²))) to leading order. The rate constant is k = As·exp(−Es·bt), with prefactor As, activation energy Es and bt = 1/(k_B·temperature).
-/

open Real

namespace SurfaceDesorptionUnderAModulatedParticle

/-- The stated oscillating desorption flux, with its cosine and sine parts, satisfies the first-order balance: tau times its time derivative plus the flux itself equals the modulated supply Sp·cos(w·t). -/
theorem first_order_response_satisfies_balance (Sp tau w t resp : ℝ) (hSp : 0 < Sp) (htau : 0 < tau) (hw : 0 < w) (ht : 0 < t)
    (eresp : resp = Sp * (cos (w * t) + w * tau * sin (w * t)) / (1 + w ^ 2 * tau ^ 2)) :
    tau * deriv (fun t ↦ Sp * (cos (w * t) + w * tau * sin (w * t)) / (1 + w ^ 2 * tau ^ 2)) t + resp = Sp * cos (w * t) := by
  subst eresp
  have hder : HasDerivAt (fun t ↦ Sp * (cos (w * t) + w * tau * sin (w * t)) / (1 + w ^ 2 * tau ^ 2)) _ t :=
    ((((hasDerivAt_id' _).const_mul w).cos.fun_add (((hasDerivAt_id' _).const_mul w).sin.const_mul (w * tau))).const_mul Sp).div_const (1 + w ^ 2 * tau ^ 2)
  rw [hder.deriv]
  field_simp
  ring

/-- For second-order desorption, the stated coverage response y1 satisfies the balance at first order in the modulation, 2u·dy1/dth = cos(th) − 2·y1. -/
theorem second_order_linear_coverage_response_satisfies_balance (u th y1 : ℝ) (hu : 0 < u) (hth : 0 < th)
    (ey1 : y1 = (cos th + u * sin th) / (2 * (1 + u ^ 2))) :
    2 * u * deriv (fun th ↦ (cos th + u * sin th) / (2 * (1 + u ^ 2))) th = cos th - 2 * y1 := by
  subst ey1
  have hder : HasDerivAt (fun th ↦ (cos th + u * sin th) / (2 * (1 + u ^ 2))) _ th :=
    ((hasDerivAt_id' _).cos.fun_add ((hasDerivAt_id' _).sin.const_mul u)).div_const (2 * (1 + u ^ 2))
  rw [hder.deriv]
  field_simp
  ring

/-- The expression under the root in the second-harmonic ratio, (1 + u²)(1 + 4u²), equals 9u² plus the square of 1 − 2u². -/
theorem harmonic_ratio_radicand_eq_nine_sq_add_sq (u : ℝ) (hu : 0 < u) :
    (1 + u ^ 2) * (1 + 4 * u ^ 2) = 9 * u ^ 2 + (1 - 2 * u ^ 2) ^ 2 := by
  ring

/-- For second-order desorption with constant prefactor, activation energy and mean supply, the slope of the logarithm of the relaxation time against bt is half the activation energy. -/
theorem log_relaxation_time_slope_eq_half_activation_energy (As Es Gs bt : ℝ) (hAs : 0 < As) (hEs : 0 < Es) (hGs : 0 < Gs) (hbt : 0 < bt) :
    deriv (fun bt ↦ log (1 / (2 * √(As * exp ((-Es) * bt) * Gs)))) bt = Es / 2 := by
  have hder : HasDerivAt (fun bt ↦ log (1 / (2 * √(As * exp ((-Es) * bt) * Gs)))) _ bt :=
    ((hasDerivAt_const _ 1).fun_div ((((((hasDerivAt_id' _).const_mul (-Es)).exp.const_mul As).mul_const Gs).sqrt (by positivity)).const_mul 2) (by positivity)).log (by positivity)
  rw [hder.deriv]
  field_simp
  rw [Real.sq_sqrt (by positivity)]
  ring

end SurfaceDesorptionUnderAModulatedParticle
